import Mathlib

/-!
# Carrier densities at the n-side edge of a forward-biased p⁺n junction

A planar p⁺n junction is under forward bias. The carriers are non-degenerate, both quasi-Fermi levels are constant across the space-charge region, and the semiconductor is neutral at the edge of this region on the n side. D is the uniform density of ionised donors on the n side, g the intrinsic carrier density, and v the separation of the electron and hole quasi-Fermi levels divided by kT, with k the Boltzmann constant and T the lattice temperature. At the n-side edge, ns is the total electron density, ps the total hole density, and us = g·exp(v/2) their geometric mean. The theorems take the closed expressions for ns and ps in terms of D and us as given.
-/

open Real

namespace CarrierDensitiesAtTheNSide

/-- The given expressions for the electron and hole densities at the n-side edge differ by exactly the donor density. -/
theorem electron_density_sub_hole_density_eq_donor_density (D g v us ns ps : ℝ) (hD : 0 < D) (hg : 0 < g) (hv : 0 < v) (eus : us = g * exp (v / 2))
    (ens : ns = D / 2 * (√(1 + 4 * us ^ 2 / D ^ 2) + 1))
    (eps : ps = D / 2 * (√(1 + 4 * us ^ 2 / D ^ 2) - 1)) :
    ns - ps = D := by
  subst eps ens eus
  ring

/-- The electrons' share of the total carrier density at the n-side edge is half the sum of one and 1/√(1 + 4us²/D²). -/
theorem electron_fraction_eq_half_one_add_inv_sqrt (D g v us ns ps : ℝ) (hD : 0 < D) (hg : 0 < g) (hv : 0 < v) (hne : ns + ps ≠ 0)
    (eus : us = g * exp (v / 2)) (ens : ns = D / 2 * (√(1 + 4 * us ^ 2 / D ^ 2) + 1))
    (eps : ps = D / 2 * (√(1 + 4 * us ^ 2 / D ^ 2) - 1)) :
    ns / (ns + ps) = (1 + 1 / √(1 + 4 * us ^ 2 / D ^ 2)) / 2 := by
  subst eps ens eus
  grind

end CarrierDensitiesAtTheNSide
